import Mathlib

/-!
# Umklapp resistivity of a nearly-free-electron metal

In a metal with a weak lattice potential, electrons collide in pairs, 1 + 2 → 3 + 4, through an isotropic interaction. State i has occupation fi and Fermi-function shift pi; b1, b2, b3 are energies from the chemical potential, all in units of k_BT. Near a Bragg plane, one electron mixes plane waves k and k − G, with weight c2 on k.

For one star of zs reciprocal lattice vectors of length gs, vs is the potential's Fourier coefficient (magnitude), to first order in vs/EFs. Further, ms is the electron mass, ns the electron density, es the elementary charge, 1/ts the mean electron-electron collision rate, hs ħ, ks the Fermi wavenumber, EFs the Fermi energy, kts k_BT and ws the drift speed. Rs counts directed collisions per volume and time, Ss is the summed average of c2(1 − c2) over four electrons and zs planes, and Qs is the dissipated power per volume.
-/

open Real

namespace UmklappResistivityOfANearlyFree

/-- For an energy-conserving two-electron collision with shifted Fermi occupations, the ratio of the forward to the backward occupation factors is exp(p1 + p2 − p3 − p4). -/
theorem forward_backward_ratio_of_shifted_fermi_occupations (b1 b2 b3 p1 p2 p3 p4 f1 f2 f3 f4 : ℝ) (hne : f3 * f4 * (1 - f1) * (1 - f2) ≠ 0)
    (ef1 : f1 = 1 / (exp (b1 - p1) + 1)) (ef2 : f2 = 1 / (exp (b2 - p2) + 1))
    (ef3 : f3 = 1 / (exp (b3 - p3) + 1)) (ef4 : f4 = 1 / (exp (b1 + b2 - b3 - p4) + 1)) :
    f1 * f2 * (1 - f3) * (1 - f4) / (f3 * f4 * (1 - f1) * (1 - f2)) = exp (p1 + p2 - p3 - p4) := by
  subst ef4 ef3 ef2 ef1
  simp only [Real.exp_add, Real.exp_sub, Real.exp_neg]
  field_simp
  ring

/-- The squared velocity mismatches (1 − c2)² and c2², in units of (ħG/m)² and weighted with c2 and 1 − c2, add up to c2(1 − c2). -/
theorem mean_square_velocity_mismatch_of_mixed_state (c2 : ℝ) (hc2 : 0 < c2) :
    c2 * (1 - c2) ^ 2 + (1 - c2) * c2 ^ 2 = c2 * (1 - c2) := by
  ring

/-- With the given expressions for Rs, Ss and Qs, the dissipated power per volume divided by the squared current density ns·es·ws is ms/(ns·es²·ts) times the Umklapp factor (π/8)·zs·(gs/ks)·(vs/EFs). -/
theorem umklapp_resistivity_from_dissipation_for_one_star (ms ns es ts hs ks vs zs gs kts ws EFs Rs Ss Qs : ℝ) (hms : 0 < ms) (hns : 0 < ns)
    (hes : 0 < es) (hts : 0 < ts) (hhs : 0 < hs) (hks : 0 < ks) (hvs : 0 < vs) (hzs : 0 < zs)
    (hgs : 0 < gs) (hkts : 0 < kts) (hws : 0 < ws) (eEFs : EFs = hs ^ 2 * ks ^ 2 / (2 * ms))
    (eRs : Rs = 3 * ns / (2 * EFs) * kts / (2 * ts))
    (eSs : Ss = 4 * zs * π * ks * vs / (8 * EFs * gs))
    (eQs : Qs = Rs * ms ^ 2 / (2 * kts) * ws ^ 2 / 3 * (hs * gs / ms) ^ 2 * Ss) :
    Qs / (ns * es * ws) ^ 2 = ms / (ns * es ^ 2 * ts) * π / 8 * zs * gs / ks * vs / EFs := by
  subst eQs eSs eRs eEFs
  field_simp
  ring

end UmklappResistivityOfANearlyFree
